import Mathlib

/-!
# Elastance and gain factor of an MOS varactor up-converter

An MOS capacitor, pumped at fixed charge amplitude Q_p, converts a signal at frequency f_s to an output at the sum frequency f_o. In the depletion approximation, without inversion charge or interface traps, its voltage at gate charge z > 0 is a constant flat-band voltage plus z/cx + bb·z². Here cx is the oxide capacitance and bb·z² the surface potential, with bb = 1/(2κₛε₀eNA²) for semiconductor relative permittivity κₛ, acceptor density N and gate area A. The bias charge is q0.

Signal, pump and output each flow in a filtered branch tuned to cancel the varactor's small-signal reactance. For a lossless varactor, the circuit equations give the transducer gain (load power over available source power) as (f_o/f_s)·4u/(1+u)². Here u = R_g·R_L/K², with source resistance R_g, load resistance R_L and coupling resistance K = bb·Q_p/(2π√(f_s·f_o)).
-/

open Real

namespace ElastanceAndGainFactorOfAn

/-- For positive q0, cx and bb, the derivative of the voltage z/cx + bb·z² with respect to the gate charge z, taken at the bias charge q0, is 1/cx + 2·bb·q0. This is the small-signal elastance of the varactor. -/
theorem elastance_at_bias_charge (q0 cx bb : ℝ) (hq0 : 0 < q0) (hcx : 0 < cx) (hbb : 0 < bb) :
    deriv (fun z ↦ z / cx + bb * z ^ 2) q0 = 1 / cx + 2 * bb * q0 := by
  have hder : HasDerivAt (fun z ↦ z / cx + bb * z ^ 2) _ q0 :=
    ((hasDerivAt_id' _).div_const cx).fun_add (((hasDerivAt_id' _).fun_pow 2).const_mul bb)
  rw [hder.deriv]
  ring

/-- For u > 0, the factor 4u/(1+u)² in the gain of the lossless converter equals one minus the square of the mismatch (1−u)/(1+u). -/
theorem gain_factor_eq_one_sub_mismatch_squared (u : ℝ) (hu : 0 < u) :
    4 * u / (1 + u) ^ 2 = 1 - ((1 - u) / (1 + u)) ^ 2 := by
  field_simp
  ring

end ElastanceAndGainFactorOfAn
